import Mathlib

/-!
# Oxygen-pressure exponent of metal-ion solubility in a dielectric

A pure metal M, in equilibrium with ideal oxygen gas, dissolves in an inert dielectric film as dilute, unpaired Mᶻ⁺ and O²⁻ ions. P is oxygen pressure over standard pressure, z the cation charge number, and x and y the cation and anion site fractions (site density ν each). Equilibrium gives x = exp(−gp−zu) and y = √P·exp(−gm+2u). Here u = eφ/kT, with φ the film's potential relative to the metal; gp and gm are the standard free-energy changes, divided by kT, of M → Mᶻ⁺+ze⁻ and ½O₂+2e⁻ → O²⁻. Eliminating u gives the mass-action law ln P = (4/z)(ln x + (z/2)ln y) + constant. Neutrality reads zx+s = 2y, where s is the fixed charge density divided by eν. In the charge-density theorem, u instead denotes the departure of eφ/kT from its neutral value, and x the cation fraction at neutrality.
-/

open Real

namespace OxygenPressureExponentOfMetalIon

/-- With u at its neutral value without fixed charge, u = [ln(z/2) + gm − gp − ½ ln P]/(z+2), the logarithm of the cation fraction, ln x = −gp − zu, satisfies P·d(ln x)/dP = z/(2(z+2)). -/
theorem pressure_exponent_in_neutral_film (z P gp gm : ℝ) (hz : 0 < z) (hP : 0 < P) :
    P * deriv (fun P ↦ (-gp) - z * (log (z / 2) + gm - gp - log P / 2) / (z + 2)) P = z / (2 * (z + 2)) := by
  have hder : HasDerivAt (fun P ↦ (-gp) - z * (log (z / 2) + gm - gp - log P / 2) / (z + 2)) _ P :=
    ((((((hasDerivAt_id' _).log (by positivity)).div_const 2).const_sub (log (z / 2) + gm - gp)).const_mul z).div_const (z + 2)).const_sub (-gp)
  rw [hder.deriv]
  field_simp

/-- Without fixed charge, the charge density in units of eν is zx·exp(−zu) − 2(zx/2)·exp(2u), where u is the departure of the reduced potential from neutrality. Its derivative with respect to u at u = 0 is −z(z+2)x. -/
theorem charge_density_slope_at_neutrality (z x : ℝ) (hz : 0 < z) (hx : 0 < x) :
    deriv (fun u ↦ z * x * exp ((-z) * u) - 2 * (z * x / 2) * exp (2 * u)) 0 = (-z) * (z + 2) * x := by
  have hder : HasDerivAt (fun u ↦ z * x * exp ((-z) * u) - 2 * (z * x / 2) * exp (2 * u)) _ 0 :=
    (((hasDerivAt_id' _).const_mul (-z)).exp.const_mul (z * x)).fun_sub (((hasDerivAt_id' _).const_mul 2).exp.const_mul (2 * (z * x / 2)))
  rw [hder.deriv]
  simp
  ring

/-- For a fixed charge s > 0, with ln P given by the mass-action law and y = (zx+s)/2 by neutrality, the local pressure exponent 1/(x·d(ln P)/dx) equals zy/(4y + z²x), provided x·d(ln P)/dx is nonzero. -/
theorem pressure_exponent_with_positive_fixed_charge (z x s : ℝ) (hz : 0 < z) (hx : 0 < x) (hs : 0 < s)
    (hne : x * deriv (fun x ↦ 4 / z * (log x + z / 2 * log ((z * x + s) / 2))) x ≠ 0) :
    1 / (x * deriv (fun x ↦ 4 / z * (log x + z / 2 * log ((z * x + s) / 2))) x) = z * ((z * x + s) / 2) / (4 * (z * x + s) / 2 + z ^ 2 * x) := by
  have hder : HasDerivAt (fun x ↦ 4 / z * (log x + z / 2 * log ((z * x + s) / 2))) _ x :=
    (((hasDerivAt_id' _).log (by positivity)).fun_add ((((((hasDerivAt_id' _).const_mul z).add_const s).div_const 2).log (by positivity)).const_mul (z / 2))).const_mul (4 / z)
  rw [hder.deriv]
  field_simp
  ring

/-- Without fixed charge, where neutrality gives y = zx/2, the expression zy/(4y + z²x) for the local pressure exponent equals z/(2(z+2)). -/
theorem local_exponent_at_zero_fixed_charge (z x : ℝ) (hz : 0 < z) (hx : 0 < x) :
    z * (z * x / 2) / (4 * (z * x / 2) + z ^ 2 * x) = z / (2 * (z + 2)) := by
  field_simp
  ring

end OxygenPressureExponentOfMetalIon
